import Mathlib

/-!
# Shear-lag model of a die shear test: end conditions and shear stress in the bond layer

A linearly elastic die of length L and thickness hd is bonded to a rigid base by a layer of thickness td and shear modulus Gd. A force P per unit width pushes on the end face x = 0; the far face x = L is free. Cross-sections move as planes by a displacement u along the push. The die's axial stress, positive in tension, is Ed·du/dx, where Ed is its modulus at zero strain across the width and zero normal stress through the thickness. The layer acts as independent shear springs with strain u/td and shear stress tau. Tilting, peel, the die's own shear and variation across the width are neglected.

Force balance gives d²u/dx² = bb²·u, with the inverse decay length bb = √(Gd/(Ed·hd·td)). The theorems take as given the displacement profile u(x) = P·cosh(bb·(L − x))/(Ed·hd·bb·sinh(bb·L)), with all parameters positive.
-/

open Real

namespace ShearLagModelOfADie

/-- For the displacement profile u(x), the axial force per unit width in the die, Ed·hd·du/dx, equals −P at the pushed edge x = 0. -/
theorem axial_force_at_pushed_edge_eq_neg_push (L P Ed hd td Gd : ℝ) (hL : 0 < L) (hP : 0 < P) (hEd : 0 < Ed) (hhd : 0 < hd)
    (htd : 0 < td) (hGd : 0 < Gd) :
    Ed * hd * deriv (fun x ↦ P * cosh (√(Gd / (Ed * hd * td)) * (L - x)) / (Ed * hd * √(Gd / (Ed * hd * td)) * sinh (√(Gd / (Ed * hd * td)) * L))) 0 = -P := by
  have hder : HasDerivAt (fun x ↦ P * cosh (√(Gd / (Ed * hd * td)) * (L - x)) / (Ed * hd * √(Gd / (Ed * hd * td)) * sinh (√(Gd / (Ed * hd * td)) * L))) _ 0 :=
    ((((hasDerivAt_id' _).const_sub L).const_mul (√(Gd / (Ed * hd * td)))).cosh.const_mul P).div_const (Ed * hd * √(Gd / (Ed * hd * td)) * sinh (√(Gd / (Ed * hd * td)) * L))
  rw [hder.deriv]
  field_simp
  ring

/-- For the displacement profile u(x), the axial strain du/dx is zero at the free end x = L. -/
theorem axial_strain_vanishes_at_free_end (L P Ed hd td Gd : ℝ) (hL : 0 < L) (hP : 0 < P) (hEd : 0 < Ed) (hhd : 0 < hd)
    (htd : 0 < td) (hGd : 0 < Gd) :
    deriv (fun x ↦ P * cosh (√(Gd / (Ed * hd * td)) * (L - x)) / (Ed * hd * √(Gd / (Ed * hd * td)) * sinh (√(Gd / (Ed * hd * td)) * L))) L = 0 := by
  have hder : HasDerivAt (fun x ↦ P * cosh (√(Gd / (Ed * hd * td)) * (L - x)) / (Ed * hd * √(Gd / (Ed * hd * td)) * sinh (√(Gd / (Ed * hd * td)) * L))) _ L :=
    ((((hasDerivAt_id' _).const_sub L).const_mul (√(Gd / (Ed * hd * td)))).cosh.const_mul P).div_const (Ed * hd * √(Gd / (Ed * hd * td)) * sinh (√(Gd / (Ed * hd * td)) * L))
  rw [hder.deriv]
  norm_num

/-- At a position x > 0, the layer's shear stress Gd·u/td computed from the displacement profile equals tau = P·bb·cosh(bb·(L − x))/sinh(bb·L). -/
theorem layer_shear_stress_from_displacement (x L P Ed hd td Gd bb tau u : ℝ) (hx : 0 < x) (hL : 0 < L) (hP : 0 < P) (hEd : 0 < Ed)
    (hhd : 0 < hd) (htd : 0 < td) (hGd : 0 < Gd) (ebb : bb = √(Gd / (Ed * hd * td)))
    (etau : tau = P * bb * cosh (bb * (L - x)) / sinh (bb * L))
    (eu : u = P * cosh (bb * (L - x)) / (Ed * hd * bb * sinh (bb * L))) :
    Gd * u / td = tau := by
  subst eu etau ebb
  grind

end ShearLagModelOfADie
